import Mathlib

/-!
# Form birefringence of a deep-subwavelength line grating

A grating consists of parallel lines of relative permittivity a alternating with gaps of relative permittivity b. The fill fraction ff is the line width divided by the period p. Both media are local, isotropic and nonmagnetic, and the theorems take a, b and ff positive. A wave of vacuum wavenumber k₀ travels perpendicular to both the lines and the direction of repetition. As p → 0, the TE wave (electric field along the lines) sees the effective permittivity ε∥ = ff·a + (1 − ff)·b, and the TM wave (magnetic field along the lines) sees ε⊥ = 1/(ff/a + (1 − ff)/b). The form birefringence is B = ε∥ − ε⊥. Expanding the mode equation in the period adds to ε∥ the leading correction (k₀p)²/12 times ff³(a − ε∥)² + (1 − ff)³(b − ε∥)². These expressions are taken as premises.
-/

open Real

namespace FormBirefringenceOfADeepSubwavelength

/-- The difference ε∥ − ε⊥ between the weighted arithmetic and harmonic means of the permittivities equals ff(1 − ff)(a − b)²/(ff·b + (1 − ff)·a), provided the denominators are nonzero. -/
theorem form_birefringence_closed_form (a b ff : ℝ) (ha : 0 < a) (hb : 0 < b) (hff : 0 < ff) (hne : ff / a + (1 - ff) / b ≠ 0)
    (hne1 : ff * b + (1 - ff) * a ≠ 0) :
    ff * a + (1 - ff) * b - 1 / (ff / a + (1 - ff) / b) = ff * (1 - ff) * (a - b) ^ 2 / (ff * b + (1 - ff) * a) := by
  grind

/-- With the scaled contrast u = (1 − ff)(a − b)/b, the closed form of the birefringence B equals ff(a − b)·u/(1 + u), provided the denominators are nonzero. -/
theorem form_birefringence_in_terms_of_scaled_contrast (a b ff : ℝ) (ha : 0 < a) (hb : 0 < b) (hff : 0 < ff) (hne : ff * b + (1 - ff) * a ≠ 0)
    (hne1 : 1 + (1 - ff) * (a - b) / b ≠ 0) :
    ff * (1 - ff) * (a - b) ^ 2 / (ff * b + (1 - ff) * a) = ff * (a - b) * ((1 - ff) * (a - b) / b) / (1 + (1 - ff) * (a - b) / b) := by
  grind

/-- The sum ff³(a − ε∥)² + (1 − ff)³(b − ε∥)², which multiplies (k₀p)²/12 in the leading correction to the TE permittivity, equals ff²(1 − ff)²(a − b)². -/
theorem te_period_correction_coefficient (a b ff : ℝ) (ha : 0 < a) (hb : 0 < b) (hff : 0 < ff) :
    ff ^ 3 * (a - ff * a - (1 - ff) * b) ^ 2 + (1 - ff) ^ 3 * (b - ff * a - (1 - ff) * b) ^ 2 = ff ^ 2 * (1 - ff) ^ 2 * (a - b) ^ 2 := by
  ring

end FormBirefringenceOfADeepSubwavelength
